import Mathlib

/-!
# Phase and modulation of 2-naphthol and 2-naphtholate emission with excited-state proton transfer

Excited 2-naphthol (A) is pumped by light modulated at angular frequency w and turns irreversibly into excited 2-naphtholate (B), which is not pumped. The kinetics are linear, with lifetimes τ_A and τ_B. Write x = wτ_A, y = wτ_B and u = w√(τ_Aτ_B).

Emission with relative modulation m and phase lag φ has phasor P = m·exp(iφ). A's phasor is 1/(1−ix), and B's is 1/((1−ix)(1−iy)). If A contributes an intensity fraction f of the product band, that band's phasor is B's multiplied by 1−ify. The quantity Δ = |P|²−Re(P) measures departure from the single-exponential semicircle.

The symbol a has two meanings. In the theorem on Δ, it is the ratio τ_A/τ_B. In the transfer-rate derivatives, k is the proton-transfer rate and a is the sum of A's other decay rates, so 1/τ_A = a+k.
-/

open Real

namespace PhaseAndModulationOfNaphtholAnd

/-- For pure 2-naphtholate emission, the departure from the semicircle, Δ = xy/((1 + x²)(1 + y²)), written with the reduced frequency u and the lifetime ratio a = τ_A/τ_B, equals 1/(u² + 1/u² + a + 1/a). -/
theorem product_semicircle_departure_in_reduced_frequency (a u : ℝ) (ha : 0 < a) (hu : 0 < u) :
    u ^ 2 / ((1 + u ^ 2 * a) * (1 + u ^ 2 / a)) = 1 / (u ^ 2 + 1 / u ^ 2 + a + 1 / a) := by
  field_simp
  ring

/-- The derivative of the phase lag of 2-naphthol emission, arctan(w/(a + k)), with respect to the proton-transfer rate k is −w/(a² + w²) at k = 0. Here a is the sum of the other decay rates. -/
theorem naphthol_phase_slope_at_zero_transfer_rate (w a : ℝ) (hw : 0 < w) (ha : 0 < a) (hne : a + 0 ≠ 0) :
    deriv (fun k ↦ arctan (w / (a + k))) 0 = (-w) / (a ^ 2 + w ^ 2) := by
  have hder : HasDerivAt (fun k ↦ arctan (w / (a + k))) _ 0 :=
    ((hasDerivAt_const _ w).fun_div ((hasDerivAt_id' _).const_add a) (by positivity)).arctan
  rw [hder.deriv]
  field_simp
  ring

/-- The logarithm of the modulation of 2-naphthol emission, m = (a + k)/√((a + k)² + w²), has derivative w²/(a(a² + w²)) with respect to the proton-transfer rate k at k = 0. Here a is the sum of the other decay rates. -/
theorem naphthol_log_modulation_slope_at_zero_transfer_rate (w a : ℝ) (hw : 0 < w) (ha : 0 < a) (hne : √((a + 0) ^ 2 + w ^ 2) ≠ 0) :
    deriv (fun k ↦ log ((a + k) / √((a + k) ^ 2 + w ^ 2))) 0 = w ^ 2 / (a * (a ^ 2 + w ^ 2)) := by
  have hder : HasDerivAt (fun k ↦ log ((a + k) / √((a + k) ^ 2 + w ^ 2))) _ 0 :=
    (((hasDerivAt_id' _).const_add a).fun_div (((((hasDerivAt_id' _).const_add a).fun_pow 2).add_const (w ^ 2)).sqrt (by positivity)) (by positivity)).log (by positivity)
  rw [hder.deriv]
  field_simp
  rw [Real.sq_sqrt (by positivity)]
  ring

/-- The amount arctan(fy) by which 2-naphthol emission lowers the phase lag of the product band has derivative y/(1 + y²) with respect to the intensity fraction f at f = 1. -/
theorem phase_reduction_slope_at_full_naphthol_fraction (y : ℝ) (hy : 0 < y) :
    deriv (fun f ↦ arctan (f * y)) 1 = y / (1 + y ^ 2) := by
  have hder : HasDerivAt (fun f ↦ arctan (f * y)) _ 1 :=
    ((hasDerivAt_id' _).mul_const y).arctan
  rw [hder.deriv]
  ring

/-- The amount ½·ln(1 + (fy)²) by which 2-naphthol emission raises the logarithm of the product band's modulation has derivative y²/(1 + y²) with respect to the intensity fraction f at f = 1. -/
theorem log_modulation_gain_slope_at_full_naphthol_fraction (y : ℝ) (hy : 0 < y) :
    deriv (fun f ↦ log (1 + (f * y) ^ 2) / 2) 1 = y ^ 2 / (1 + y ^ 2) := by
  have hder : HasDerivAt (fun f ↦ log (1 + (f * y) ^ 2) / 2) _ 1 :=
    (((((hasDerivAt_id' _).mul_const y).fun_pow 2).const_add 1).log (by positivity)).div_const 2
  rw [hder.deriv]
  ring

end PhaseAndModulationOfNaphtholAnd
